import Mathlib

/-!
# Rydberg level spacing and the slope of the electron energy with bond length

A Rydberg electron moves outside a singly charged diatomic ion core with clamped nuclei. Beyond the core it feels a pure Coulomb field, and the core's effect is described by a real, energy-independent quantum defect μ(R), where R is the internuclear distance. The bound electron energies are taken from quantum defect theory as ε = −Ry/ν², with effective quantum number ν = n − μ(R) and integer n.

In the theorems, Rs is the Rydberg energy Ry, and s is the effective quantum number n − μ(Rₑ) at the ion's equilibrium distance Rₑ. The variable x is the displacement R − Rₑ, and p is the slope dμ/dR at Rₑ. For a defect linear in x, the effective quantum number at displacement x is s − p·x. Rs, s and p are assumed positive.
-/

open Real

namespace RydbergLevelSpacingAndTheSlope

/-- The derivative of the Rydberg electron's energy −Rs/s² with respect to the effective quantum number s is 2·Rs/s³, the local level spacing of the series. -/
theorem rydberg_energy_deriv_effective_quantum_number (s Rs : ℝ) (hs : 0 < s) (hRs : 0 < Rs) :
    deriv (fun s ↦ (-Rs) / s ^ 2) s = 2 * Rs / s ^ 3 := by
  have hder : HasDerivAt (fun s ↦ (-Rs) / s ^ 2) _ s :=
    (hasDerivAt_const _ (-Rs)).fun_div ((hasDerivAt_id' _).fun_pow 2) (by positivity)
  rw [hder.deriv]
  field_simp
  ring

/-- For a quantum defect linear in the displacement x with slope p, the derivative of the electron's energy −Rs/(s − p·x)² with respect to x at the ion's equilibrium distance, x = 0, is −2·Rs·p/s³. -/
theorem rydberg_energy_deriv_bond_length_at_equilibrium (p s Rs : ℝ) (hp : 0 < p) (hs : 0 < s) (hRs : 0 < Rs) (hne : (s - p * 0) ^ 2 ≠ 0) :
    deriv (fun x ↦ (-Rs) / (s - p * x) ^ 2) 0 = (-2) * Rs * p / s ^ 3 := by
  have hder : HasDerivAt (fun x ↦ (-Rs) / (s - p * x) ^ 2) _ 0 :=
    (hasDerivAt_const _ (-Rs)).fun_div ((((hasDerivAt_id' _).const_mul p).const_sub s).fun_pow 2) (by positivity)
  rw [hder.deriv]
  grind

end RydbergLevelSpacingAndTheSlope
